import Mathlib

/-!
# Growth rate and apparent activation energy of InAs between surface kinetics and gas transport

InAs grows from trimethylindium (TMIn), which diffuses steadily through a stagnant gas film (thickness dd, diffusion coefficient Df) and is consumed by an irreversible first-order surface step with rate constant ks. Cin is the TMIn concentration at the film's outer edge, z the height above the surface, hh = Df/dd the mass-transfer coefficient, and Da = ks/hh the Damköhler number. The growth rate is proportional to Cin·ks·hh/(ks + hh).

With b = 1/(k_B·T), the activation energy of a quantity X is −d(ln X)/db. The surface step has energy e1, transport has e2, and the apparent energy is that of the growth rate at fixed Cin. Where both steps are given Arrhenius laws, kS and hA stand for ks and hh, with prefactors a1 and a2. The variable y is Da or the apparent energy, as the comments specify. All variables are positive.
-/

open Real

namespace GrowthRateAndApparentActivationEnergy

/-- The linear concentration profile C(z) = Cin·(Df/dd + ks·z/dd)/(ks + Df/dd) takes the inlet value Cin at the outer edge of the film, z = dd. -/
theorem profile_equals_inlet_concentration_at_film_edge (ks Cin dd Df : ℝ) (hks : 0 < ks) (hCin : 0 < Cin) (hdd : 0 < dd) (hDf : 0 < Df) :
    Cin * (Df / dd + ks * dd / dd) / (ks + Df / dd) = Cin := by
  field_simp
  ring

/-- For the linear profile C(z), the diffusive flux Df·dC/dz toward the surface equals Cin divided by the sum of the surface resistance 1/ks and the transport resistance dd/Df. -/
theorem diffusive_flux_equals_inlet_concentration_over_total_resistance (ks Cin z dd Df : ℝ) (hks : 0 < ks) (hCin : 0 < Cin) (hz : 0 < z) (hdd : 0 < dd)
    (hDf : 0 < Df) :
    Df * deriv (fun z ↦ Cin * (Df / dd + ks * z / dd) / (ks + Df / dd)) z = Cin / (1 / ks + dd / Df) := by
  have hder : HasDerivAt (fun z ↦ Cin * (Df / dd + ks * z / dd) / (ks + Df / dd)) _ z :=
    (((((hasDerivAt_id' _).const_mul ks).div_const dd).const_add (Df / dd)).const_mul Cin).div_const (ks + Df / dd)
  rw [hder.deriv]
  field_simp
  ring

/-- For the linear profile C(z), the rate ks·C(0) at which the surface consumes TMIn per unit area equals Cin/(1/ks + dd/Df). -/
theorem surface_consumption_equals_inlet_concentration_over_total_resistance (ks Cin dd Df : ℝ) (hks : 0 < ks) (hCin : 0 < Cin) (hdd : 0 < dd) (hDf : 0 < Df) :
    ks * (Cin * (Df / dd + ks * 0 / dd) / (ks + Df / dd)) = Cin / (1 / ks + dd / Df) := by
  field_simp
  ring

/-- The share of the surface resistance 1/ks in the total resistance 1/ks + 1/hh is hh/(ks + hh). -/
theorem surface_share_of_total_resistance (ks hh : ℝ) (hks : 0 < ks) (hhh : 0 < hh) :
    1 / ks / (1 / ks + 1 / hh) = hh / (ks + hh) := by
  field_simp
  ring

/-- The ratio of the growth rate to its transport limit, written as ks·hh/(ks + hh) divided by hh, equals Da/(1 + Da). -/
theorem fraction_of_transport_limit_in_terms_of_damkohler_number (ks hh : ℝ) (hks : 0 < ks) (hhh : 0 < hh) :
    ks * hh / (ks + hh) / hh = ks / hh / (1 + ks / hh) := by
  field_simp
  ring

/-- If both steps follow Arrhenius laws with constant energies, kS = a1·exp(−e1·b) and hA = a2·exp(−e2·b), the activation energy of kS·hA/(kS + hA) is the weighted mean (hA·e1 + kS·e2)/(kS + hA). -/
theorem apparent_energy_is_weighted_mean_for_two_arrhenius_steps (b a1 a2 e1 e2 hA kS : ℝ) (hb : 0 < b) (ha1 : 0 < a1) (ha2 : 0 < a2) (he1 : 0 < e1)
    (he2 : 0 < e2) (ehA : hA = a2 * exp ((-e2) * b)) (ekS : kS = a1 * exp ((-e1) * b)) :
    -deriv (fun b ↦ log (a1 * exp ((-e1) * b) * (a2 * exp ((-e2) * b)) / (a1 * exp ((-e1) * b) + a2 * exp ((-e2) * b)))) b = (hA * e1 + kS * e2) / (kS + hA) := by
  subst ekS ehA
  have hder : HasDerivAt (fun b ↦ log (a1 * exp ((-e1) * b) * (a2 * exp ((-e2) * b)) / (a1 * exp ((-e1) * b) + a2 * exp ((-e2) * b)))) _ b :=
    (((((hasDerivAt_id' _).const_mul (-e1)).exp.const_mul a1).fun_mul (((hasDerivAt_id' _).const_mul (-e2)).exp.const_mul a2)).fun_div ((((hasDerivAt_id' _).const_mul (-e1)).exp.const_mul a1).fun_add (((hasDerivAt_id' _).const_mul (-e2)).exp.const_mul a2)) (by positivity)).log (by positivity)
  rw [hder.deriv]
  field_simp
  ring

/-- With y the Damköhler number, y times the y-derivative of the surface share 1/(1 + y) equals minus the product of the surface share and the transport share y/(1 + y). -/
theorem surface_share_derivative_with_respect_to_log_damkohler (y : ℝ) (hy : 0 < y) :
    y * deriv (fun y ↦ 1 / (1 + y)) y = (-(1 / (1 + y))) * (y / (1 + y)) := by
  have hder : HasDerivAt (fun y ↦ 1 / (1 + y)) _ y :=
    (hasDerivAt_const _ 1).fun_div ((hasDerivAt_id' _).const_add 1) (by positivity)
  rw [hder.deriv]
  field_simp
  ring

/-- Let y be the apparent activation energy and w = ks/(ks + hh) the transport share. At fixed ks, hh and e2, the expression (y − e2·w)/(1 − w) for the recovered surface energy has derivative 1 + Da with respect to y. -/
theorem sensitivity_of_recovered_surface_energy_to_apparent_energy (ks hh e2 y : ℝ) (hks : 0 < ks) (hhh : 0 < hh) (he2 : 0 < e2) (hy : 0 < y)
    (hne : 1 - ks / (ks + hh) ≠ 0) :
    deriv (fun y ↦ (y - e2 * ks / (ks + hh)) / (1 - ks / (ks + hh))) y = 1 + ks / hh := by
  have hder : HasDerivAt (fun y ↦ (y - e2 * ks / (ks + hh)) / (1 - ks / (ks + hh))) _ y :=
    ((hasDerivAt_id' _).sub_const (e2 * ks / (ks + hh))).div_const (1 - ks / (ks + hh))
  rw [hder.deriv]
  grind

end GrowthRateAndApparentActivationEnergy
